import Mathlib

/-!
# Melt boundary and heater heat flow in a self-heated hemispherical mushroom cell

A current enters through a hemispherical contact and heats a phase-change material filling a half-space. The state is steady, with Ohm's and Fourier's laws, Joule heating and constant properties in each phase.

In the first theorem no heat crosses the contact; u is the contact radius divided by the melt radius, and b is the melt's resistivity divided by the solid's. The melt boundary obeys (Iₘ/I)² = 2bu(1−u) + u², with I the current and Iₘ its melting threshold.

In the second, a heater rod with insulated side wall joins the contact. It has radius aa, length LL, thermal conductivity kk and resistivity rh, and carries the current cur. z is the distance from its far end, held at ambient temperature; ta is the temperature rise at the contact, z = LL. Its resistance is Rₕ = rh·LL/(π·aa²), its thermal conductance G = π·aa²·kk/LL.
-/

open Real

namespace MeltBoundaryAndHeaterHeatFlow

/-- For positive u and b, the expression 2bu(1−u) + u² in the melt boundary condition has the derivative 2b(1−u) + 2(1−b)u with respect to the radius ratio u. -/
theorem deriv_of_melt_boundary_expression (u b : ℝ) (hu : 0 < u) (hb : 0 < b) :
    deriv (fun u ↦ 2 * b * u * (1 - u) + u ^ 2) u = 2 * b * (1 - u) + 2 * (1 - b) * u := by
  have hder : HasDerivAt (fun u ↦ 2 * b * u * (1 - u) + u ^ 2) _ u :=
    (((hasDerivAt_id' _).const_mul (2 * b)).fun_mul ((hasDerivAt_id' _).const_sub 1)).fun_add ((hasDerivAt_id' _).fun_pow 2)
  rw [hder.deriv]
  ring

/-- For the temperature rise θ(z) = ta·z/LL + (cur²·Rₕ/(2G))·(z/LL)·(1 − z/LL) along the rod, with all parameters positive, the heat flow π·aa²·kk·dθ/dz from the cell into the rod at z = LL equals G·ta − cur²·Rₕ/2. This is the rod's thermal conductance times the temperature rise at the contact, minus half of the rod's Joule power. -/
theorem heat_flow_into_heater_rod (aa kk rh cur LL ta : ℝ) (haa : 0 < aa) (hkk : 0 < kk) (hrh : 0 < rh) (hcur : 0 < cur)
    (hLL : 0 < LL) (hta : 0 < ta) :
    π * aa ^ 2 * kk * deriv (fun z ↦ ta * z / LL + cur ^ 2 * (rh * LL / (π * aa ^ 2)) / (2 * π * aa ^ 2 * kk / LL) * (z / LL) * (1 - z / LL)) LL = π * aa ^ 2 * kk * ta / LL - cur ^ 2 * rh * LL / (2 * π * aa ^ 2) := by
  have hder : HasDerivAt (fun z ↦ ta * z / LL + cur ^ 2 * (rh * LL / (π * aa ^ 2)) / (2 * π * aa ^ 2 * kk / LL) * (z / LL) * (1 - z / LL)) _ LL :=
    (((hasDerivAt_id' _).const_mul ta).div_const LL).fun_add ((((hasDerivAt_id' _).div_const LL).const_mul (cur ^ 2 * (rh * LL / (π * aa ^ 2)) / (2 * π * aa ^ 2 * kk / LL))).fun_mul (((hasDerivAt_id' _).div_const LL).const_sub 1))
  rw [hder.deriv]
  field_simp
  ring

end MeltBoundaryAndHeaterHeatFlow
